import Mathlib

/-!
# One-photon exchange in the Feynman and Coulomb gauges: kernel difference and a radial Dirac identity

One-photon exchange between two bound Dirac electrons is compared in Coulomb and Feynman gauges, in natural units. k is the photon momentum's magnitude, om the photon frequency. With v₁, v₂ the electrons' Dirac alpha matrices and 𝐤 the momentum vector, vv stands for v₁·v₂ and vk for the product (v₁·𝐤)(v₂·𝐤), both treated as real numbers. The momentum-space kernels are taken as given, without their common factor 4πα (α: fine-structure constant) and the −i0 prescription.

Orbitals a and c have upper radial components Pa/r, Pc/r, lower ones iQa/r, iQc/r, Dirac angular quantum numbers ka, kc, and energies ea, ec. Va, Vc are the values at radius r of their local central potentials; mass is the electron mass. dPa, dPc, dQa, dQc stand for the r-derivatives of Pa, Pc, Qa, Qc; they are real numbers assumed to satisfy the radial Dirac equations.
-/

open Real

namespace OnePhotonExchangeInTheFeynman

/-- For positive k and om with k² ≠ om², the Coulomb-gauge kernel minus the Feynman-gauge kernel equals (vk − om²)/[k²(k² − om²)], in which vv no longer appears. -/
theorem coulomb_minus_feynman_kernel (k om vv vk : ℝ) (hk : 0 < k) (hom : 0 < om) (hne : k ^ 2 - om ^ 2 ≠ 0)
    (hne1 : k ^ 2 * (k ^ 2 - om ^ 2) ≠ 0) :
    1 / k ^ 2 - (vv - vk / k ^ 2) / (k ^ 2 - om ^ 2) - (1 - vv) / (k ^ 2 - om ^ 2) = (vk - om ^ 2) / (k ^ 2 * (k ^ 2 - om ^ 2)) := by
  field_simp
  ring

/-- For positive k and om with k² ≠ om², the factor 1/[k²(k² − om²)] equals the photon propagator 1/(k² − om²) minus the instantaneous Coulomb kernel 1/k², all divided by om². -/
theorem gauge_difference_denominator_partial_fractions (k om : ℝ) (hk : 0 < k) (hom : 0 < om) (hne : k ^ 2 - om ^ 2 ≠ 0)
    (hne1 : k ^ 2 * (k ^ 2 - om ^ 2) ≠ 0) :
    (1 / (k ^ 2 - om ^ 2) - 1 / k ^ 2) / om ^ 2 = 1 / (k ^ 2 * (k ^ 2 - om ^ 2)) := by
  field_simp
  ring

/-- Write W = Pa·Qc − Qa·Pc, S = Pa·Qc + Qa·Pc and R = Pa·Pc + Qa·Qc, and let W′ be the product-rule expression for the r-derivative of W. If the radial Dirac equations hold at a radius r > 0 with potentials Va and Vc, then W′ + (ka − kc)S/r = (ea − ec − Va + Vc)R, so the mass cancels and the potentials enter only through their difference. -/
theorem radial_current_identity_for_local_potentials (r mass Pa Qa Pc Qc ka kc ea ec Va Vc dPa dPc dQa dQc : ℝ) (hr : 0 < r)
    (hmass : 0 < mass) (edPa : dPa = (-ka) * Pa / r + (ea - Va + mass) * Qa)
    (edPc : dPc = (-kc) * Pc / r + (ec - Vc + mass) * Qc)
    (edQa : dQa = ka * Qa / r - (ea - Va - mass) * Pa)
    (edQc : dQc = kc * Qc / r - (ec - Vc - mass) * Pc) :
    dPa * Qc + Pa * dQc - dQa * Pc - Qa * dPc + (ka - kc) * (Pa * Qc + Qa * Pc) / r = (ea - ec - Va + Vc) * (Pa * Pc + Qa * Qc) := by
  subst edQc edQa edPc edPa
  ring

end OnePhotonExchangeInTheFeynman
